import Mathlib

/-!
# Evaporation of a regular binary alloy: activities and change of composition

A uniform liquid alloy of A and B, a regular solution, evaporates freely at constant temperature T. Its amounts of A and B are n1 and n2, and ws = W/RT, where W is the molar interaction energy. Its total Gibbs energy of mixing divided by RT is n1·ln(n1/(n1+n2)) + n2·ln(n2/(n1+n2)) + ws·n1·n2/(n1+n2); the derivatives with respect to the amounts are the logarithms of the activities.

The mole fraction of A in the melt is x, and vv is the relative volatility of A at that composition, so the flux has the A fraction y = vv·x/(1−x+vv·x). With n the remaining amount and n₀ the initial amount, the balance of A gives dx/ds = x − y, where s = ln(n₀/n). In the last theorem, x instead stands for the A fraction of a deposited film. log is the natural logarithm.
-/

open Real

namespace EvaporationOfARegularBinaryAlloy

/-- The fraction of A in the melt minus that in the flux, x − y, equals x(1−x)(1−vv)/(1−x+vv·x). -/
theorem melt_fraction_minus_flux_fraction (x vv : ℝ) (hx : 0 < x) (hvv : 0 < vv) (hne : 1 - x + vv * x ≠ 0) :
    x - vv * x / (1 - x + vv * x) = x * (1 - x) * (1 - vv) / (1 - x + vv * x) := by
  grind

/-- Where the denominators do not vanish, the reciprocal of the excess of A in the flux over the melt, 1/(y − x), splits into 1/[x(1−x)(vv−1)] + 1/(1−x). -/
theorem reciprocal_of_flux_fraction_minus_melt_fraction (x vv : ℝ) (hx : 0 < x) (hvv : 0 < vv) (hne : vv * x / (1 - x + vv * x) - x ≠ 0)
    (hne1 : 1 - x + vv * x ≠ 0) (hne2 : x * (1 - x) * (vv - 1) ≠ 0) (hne3 : 1 - x ≠ 0) :
    1 / (vv * x / (1 - x + vv * x) - x) = 1 / (x * (1 - x) * (vv - 1)) + 1 / (1 - x) := by
  grind

/-- For a film with A fraction x strictly between 0 and 1, the logarithm of the ratio of A to B, ln[x/(1−x)], has the derivative 1/[x(1−x)] with respect to x. -/
theorem derivative_of_log_composition_ratio (x : ℝ) (hx : 0 < x) (hne : 1 - x ≠ 0) (hne1 : x * (1 - x) ≠ 0) :
    deriv (fun x ↦ log (x / (1 - x))) x = 1 / (x * (1 - x)) := by
  have hder : HasDerivAt (fun x ↦ log (x / (1 - x))) _ x :=
    ((hasDerivAt_id' _).fun_div ((hasDerivAt_id' _).const_sub 1) hne).log (by positivity)
  rw [hder.deriv]
  field_simp
  ring

end EvaporationOfARegularBinaryAlloy
